import Mathlib

/-!
# Energy release rate in the blade test with an elastic foundation

A blade holds two equal bonded beams apart at fixed opening h, with a crack of length L from the blade contact to the crack front. Each arm has Young's modulus Y, thickness b and bending stiffness D = Y b³/12 per unit width, and carries the force P per unit width. Shear deformation and friction are neglected. Ahead of the front, each arm rests on a semi-infinite bed of independent springs with stiffness 4D/a⁴ per area, which defines the length a. The deflection of one arm at the front is w0.

The compliance of one arm is taken as C = ((L + a)³ + a³/2)/(3D), and the elastic energy of both arms as h²/(4C) per unit width. The energy release rate is minus the derivative of this energy with respect to L at fixed h. It is called Gsym with the full C, and Gdrop when a³/2 is dropped from C.
-/

open Real

namespace EnergyReleaseRateInTheBlade

/-- The given decaying deflection profile of one arm, evaluated at the crack front, equals P a² (L + a)/(2D). -/
theorem arm_deflection_at_crack_front (L a D P w0 : ℝ) (hL : 0 < L) (ha : 0 < a) (hD : 0 < D) (hP : 0 < P)
    (ew0 : w0 = exp ((-0) / a) * P * a ^ 2 / (2 * D) * ((L + a) * cos (0 / a) - L * sin (0 / a))) :
    w0 = P * a ^ 2 * (L + a) / (2 * D) := by
  subst ew0
  simp
  ring

/-- With the full compliance, the energy release rate at fixed opening is 3 Y b³ h² (L + a)² / (16 ((L + a)³ + a³/2)²). -/
theorem energy_release_rate_with_full_compliance (L a h Y b : ℝ) (hL : 0 < L) (ha : 0 < a) (hh : 0 < h) (hY : 0 < Y) (hb : 0 < b) :
    -deriv (fun L ↦ h ^ 2 / (4 * (((L + a) ^ 3 + a ^ 3 / 2) / (3 * (Y * b ^ 3 / 12))))) L = 3 * Y * b ^ 3 * h ^ 2 * (L + a) ^ 2 / (16 * ((L + a) ^ 3 + a ^ 3 / 2) ^ 2) := by
  have hder : HasDerivAt (fun L ↦ h ^ 2 / (4 * (((L + a) ^ 3 + a ^ 3 / 2) / (3 * (Y * b ^ 3 / 12))))) _ L :=
    (hasDerivAt_const _ (h ^ 2)).fun_div ((((((hasDerivAt_id' _).add_const a).fun_pow 3).add_const (a ^ 3 / 2)).div_const (3 * (Y * b ^ 3 / 12))).const_mul 4) (by positivity)
  rw [hder.deriv]
  field_simp
  ring

/-- At L = 0, the energy release rate from the full compliance is one quarter of the spring stiffness per area times h². -/
theorem full_energy_release_rate_at_zero_crack_length (a D h : ℝ) (ha : 0 < a) (hD : 0 < D) (hh : 0 < h)
    (hne : 4 * (((0 + a) ^ 3 + a ^ 3 / 2) / (3 * D)) ≠ 0) :
    -deriv (fun L ↦ h ^ 2 / (4 * (((L + a) ^ 3 + a ^ 3 / 2) / (3 * D)))) 0 = 4 * D / a ^ 4 * h ^ 2 / 4 := by
  have hder : HasDerivAt (fun L ↦ h ^ 2 / (4 * (((L + a) ^ 3 + a ^ 3 / 2) / (3 * D)))) _ 0 :=
    (hasDerivAt_const _ (h ^ 2)).fun_div ((((((hasDerivAt_id' _).add_const a).fun_pow 3).add_const (a ^ 3 / 2)).div_const (3 * D)).const_mul 4) (by positivity)
  rw [hder.deriv]
  field_simp
  ring

/-- If a³/2 is dropped from the compliance, the energy release rate at fixed opening becomes 3 Y b³ h² / (16 (L + a)⁴). -/
theorem energy_release_rate_with_constant_term_dropped (L a h Y b : ℝ) (hL : 0 < L) (ha : 0 < a) (hh : 0 < h) (hY : 0 < Y) (hb : 0 < b) :
    -deriv (fun L ↦ h ^ 2 / (4 * ((L + a) ^ 3 / (3 * (Y * b ^ 3 / 12))))) L = 3 * Y * b ^ 3 * h ^ 2 / (16 * (L + a) ^ 4) := by
  have hder : HasDerivAt (fun L ↦ h ^ 2 / (4 * ((L + a) ^ 3 / (3 * (Y * b ^ 3 / 12))))) _ L :=
    (hasDerivAt_const _ (h ^ 2)).fun_div (((((hasDerivAt_id' _).add_const a).fun_pow 3).div_const (3 * (Y * b ^ 3 / 12))).const_mul 4) (by positivity)
  rw [hder.deriv]
  field_simp
  ring

/-- At L = 0, the energy release rate from the compliance without a³/2 is 9/16 of the spring stiffness per area times h². -/
theorem truncated_energy_release_rate_at_zero_crack_length (a D h : ℝ) (ha : 0 < a) (hD : 0 < D) (hh : 0 < h)
    (hne : 4 * ((0 + a) ^ 3 / (3 * D)) ≠ 0) :
    -deriv (fun L ↦ h ^ 2 / (4 * ((L + a) ^ 3 / (3 * D)))) 0 = 9 * (4 * D / a ^ 4) * h ^ 2 / 16 := by
  have hder : HasDerivAt (fun L ↦ h ^ 2 / (4 * ((L + a) ^ 3 / (3 * D)))) _ 0 :=
    (hasDerivAt_const _ (h ^ 2)).fun_div (((((hasDerivAt_id' _).add_const a).fun_pow 3).div_const (3 * D)).const_mul 4) (by positivity)
  rw [hder.deriv]
  field_simp
  ring

/-- The energy release rate without a³/2 in the compliance, divided by the one with it, is (1 + (a/(L + a))³/2)². -/
theorem ratio_of_truncated_to_full_energy_release_rate (L a D h Gdrop Gsym : ℝ) (hL : 0 < L) (ha : 0 < a) (hD : 0 < D) (hh : 0 < h)
    (hne : Gsym ≠ 0)
    (eGdrop : Gdrop = -deriv (fun L ↦ h ^ 2 / (4 * ((L + a) ^ 3 / (3 * D)))) L)
    (eGsym : Gsym = -deriv (fun L ↦ h ^ 2 / (4 * (((L + a) ^ 3 + a ^ 3 / 2) / (3 * D)))) L) :
    Gdrop / Gsym = (1 + (a / (L + a)) ^ 3 / 2) ^ 2 := by
  subst eGsym eGdrop
  have hder1 : HasDerivAt (fun L ↦ h ^ 2 / (4 * ((L + a) ^ 3 / (3 * D)))) _ L :=
    (hasDerivAt_const _ (h ^ 2)).fun_div (((((hasDerivAt_id' _).add_const a).fun_pow 3).div_const (3 * D)).const_mul 4) (by positivity)
  have hder2 : HasDerivAt (fun L ↦ h ^ 2 / (4 * (((L + a) ^ 3 + a ^ 3 / 2) / (3 * D)))) _ L :=
    (hasDerivAt_const _ (h ^ 2)).fun_div ((((((hasDerivAt_id' _).add_const a).fun_pow 3).add_const (a ^ 3 / 2)).div_const (3 * D)).const_mul 4) (by positivity)
  rw [hder1.deriv, hder2.deriv]
  field_simp
  ring

end EnergyReleaseRateInTheBlade
